import Mathlib

/-!
# Absorbance of an atomic beam from Poisson photon counts

A weak, narrow-band probe beam crosses an atomic beam, and a detector without noise or background counts the transmitted photons. The counts are Poisson distributed, so their variance equals their mean.

In the first theorem, x is the depth in atoms of uniform density, s is the absorption cross-section times that density, and M0 is the mean photon number at x = 0. In the other two, x is the natural absorbance, M0 is the known mean count without atoms, and M0·exp(−x) is the mean count with atoms. There, the bound variable s in log(M0 / s) is the count from which the absorbance is estimated, and k is a registered count, treated as a positive real number.
-/

open Real

namespace AbsorbanceOfAnAtomicBeamFrom

/-- The exponentially attenuated mean photon number M0·exp(−s·x) changes with depth x at a rate of −s times its own value. -/
theorem deriv_mean_photon_number_beer_lambert (x M0 s : ℝ) (hx : 0 < x) (hM0 : 0 < M0) (hs : 0 < s) :
    deriv (fun x ↦ M0 * exp ((-s) * x)) x = (-s) * M0 * exp ((-s) * x) := by
  have hder : HasDerivAt (fun x ↦ M0 * exp ((-s) * x)) _ x :=
    ((hasDerivAt_id' _).const_mul (-s)).exp.const_mul M0
  rw [hder.deriv]
  ring

/-- The squared slope of the absorbance estimate log(M0 / s) at the mean count, multiplied by the Poisson variance of the count, equals exp(x) / M0. This product is the first-order variance of the estimate. -/
theorem first_order_variance_of_absorbance_estimate (x M0 : ℝ) (hx : 0 < x) (hM0 : 0 < M0) :
    (deriv (fun s ↦ log (M0 / s)) (M0 * exp (-x))) ^ 2 * (M0 * exp (-x)) = exp x / M0 := by
  have hder : HasDerivAt (fun s ↦ log (M0 / s)) _ (M0 * exp (-x)) :=
    ((hasDerivAt_const _ M0).fun_div (hasDerivAt_id' _) (by positivity)).log (by positivity)
  rw [hder.deriv]
  simp only [Real.exp_add, Real.exp_sub, Real.exp_neg]
  field_simp
  ring

/-- The derivative of the Poisson log-likelihood with respect to the absorbance x, with the term that depends only on the count left out, equals the mean count minus the registered count k. -/
theorem deriv_poisson_log_likelihood_wrt_absorbance (x M0 k : ℝ) (hx : 0 < x) (hM0 : 0 < M0) (hk : 0 < k) :
    deriv (fun x ↦ k * log (M0 * exp (-x)) - M0 * exp (-x)) x = M0 * exp (-x) - k := by
  have hder : HasDerivAt (fun x ↦ k * log (M0 * exp (-x)) - M0 * exp (-x)) _ x :=
    ((((hasDerivAt_id' _).fun_neg.exp.const_mul M0).log (by positivity)).const_mul k).fun_sub ((hasDerivAt_id' _).fun_neg.exp.const_mul M0)
  rw [hder.deriv]
  field_simp
  ring

end AbsorbanceOfAnAtomicBeamFrom
